import Mathlib

/-!
# Hartree–Fock and correlation energy of the one-dimensional two-electron ion with contact interactions

Two electrons on a line form a spin singlet with H = −½(∂₁²+∂₂²) − zδ(x₁) − zδ(x₂) + δ(x₁−x₂) in scaled units; z is the ratio of attraction to repulsion. For z > 1/2, restricted Hartree–Fock theory gives the orbital energy −(z−1/2)²/2 and the repulsion energy z/2−1/6, both taken as given here.

The leading correlation energy at large z arises in second-order perturbation theory in 1/z, with both electrons excited to continuum states of h = −½d²/dy² − δ(y), where y = zx. Their wave numbers are k, p > 0, and Del = 1+(k²+p²)/2 is the excitation energy divided by z². Mminus = 8kp/(π·Dkp) is the matrix element of δ(y₁−y₂) between the unperturbed ground state and a pair of odd states, with Dkp = (4+(k−p)²)(4+(k+p)²). The variable t in the odd-pair energy integral is defined by k²+p² = 2(t²−1), t > 0.
-/

open Real

namespace HartreeFockAndCorrelationEnergyOf

/-- Twice the orbital energy, −(z − 1/2)², minus the repulsion energy z/2 − 1/6 equals the Hartree–Fock energy −z² + z/2 − 1/12. -/
theorem hartree_fock_energy_from_orbital_energy (z : ℝ) (hz : 0 < z) :
    (-(z - 1 / 2) ^ 2) - (z / 2 - 1 / 6) = (-z ^ 2) + z / 2 - 1 / 12 := by
  ring

/-- The energy ζ² − 2zζ + ζ/2 of two electrons in the exponential orbital √ζ·exp(−ζ|x|) takes the value −(z − 1/4)² at ζ = z − 1/4. -/
theorem exponential_orbital_energy_at_screened_charge (z : ℝ) (hz : 0 < z) :
    (z - 1 / 4) ^ 2 - 2 * z * (z - 1 / 4) + (z - 1 / 4) / 2 = -(z - 1 / 4) ^ 2 := by
  ring

/-- The function (k cos ky − sin ky)/√(π(1 + k²)), which is the even continuum state for y ≥ 0, has a y-derivative at y = 0 equal to minus its value there. -/
theorem even_continuum_state_cusp_condition (k : ℝ) (hk : 0 < k) :
    deriv (fun y ↦ (k * cos (k * y) - sin (k * y)) / √(π * (1 + k ^ 2))) 0 = -((k * cos (k * 0) - sin (k * 0)) / √(π * (1 + k ^ 2))) := by
  have hder : HasDerivAt (fun y ↦ (k * cos (k * y) - sin (k * y)) / √(π * (1 + k ^ 2))) _ 0 :=
    ((((hasDerivAt_id' _).const_mul k).cos.const_mul k).fun_sub ((hasDerivAt_id' _).const_mul k).sin).div_const (√(π * (1 + k ^ 2)))
  rw [hder.deriv]
  simp
  ring

/-- The odd-pair matrix element in the form (2/π)[1/(4 + (k − p)²) − 1/(4 + (k + p)²)] equals Mminus = 8kp/(π·Dkp). -/
theorem odd_pair_matrix_element_as_single_fraction (k p Dkp Mminus : ℝ) (hk : 0 < k) (hp : 0 < p) (hne : π * Dkp ≠ 0)
    (hne1 : 4 + (k - p) ^ 2 ≠ 0) (eDkp : Dkp = (4 + (k - p) ^ 2) * (4 + (k + p) ^ 2))
    (eMminus : Mminus = 8 * k * p / (π * Dkp)) :
    2 / π * (1 / (4 + (k - p) ^ 2) - 1 / (4 + (k + p) ^ 2)) = Mminus := by
  subst eMminus eDkp
  field_simp
  ring

/-- The excitation energy Del divided by (1 + k²)(1 + p²), a factor from the normalisation of two even states, is the mean of 1/(1 + k²) and 1/(1 + p²). -/
theorem excitation_energy_ratio_splits (k p Del : ℝ) (hk : 0 < k) (hp : 0 < p) (eDel : Del = 1 + (k ^ 2 + p ^ 2) / 2) :
    Del / ((1 + k ^ 2) * (1 + p ^ 2)) = (1 / (1 + k ^ 2) + 1 / (1 + p ^ 2)) / 2 := by
  subst eDel
  field_simp
  ring

/-- The denominator Dkp of the pair matrix elements equals (p² + 4 − k²)² + 16k². -/
theorem pair_denominator_as_sum_of_squares (k p Dkp : ℝ) (hk : 0 < k) (hp : 0 < p)
    (eDkp : Dkp = (4 + (k - p) ^ 2) * (4 + (k + p) ^ 2)) :
    Dkp = (p ^ 2 + 4 - k ^ 2) ^ 2 + 16 * k ^ 2 := by
  subst eDkp
  ring

/-- The denominator Dkp of the pair matrix elements equals (4 + k² + p²)² − 4k²p². -/
theorem pair_denominator_as_difference_of_squares (k p Dkp : ℝ) (hk : 0 < k) (hp : 0 < p)
    (eDkp : Dkp = (4 + (k - p) ^ 2) * (4 + (k + p) ^ 2)) :
    Dkp = (4 + k ^ 2 + p ^ 2) ^ 2 - 4 * k ^ 2 * p ^ 2 := by
  subst eDkp
  ring

/-- For t > 0, the integrand (t² − 1)²/(t⁴(t² + 1)) of the odd-pair contribution to the correlation energy equals 1/t⁴ − 3/t² + 4/(1 + t²). -/
theorem odd_pair_integrand_partial_fractions (t : ℝ) (ht : 0 < t) :
    (t ^ 2 - 1) ^ 2 / (t ^ 4 * (t ^ 2 + 1)) = 1 / t ^ 4 - 3 / t ^ 2 + 4 / (1 + t ^ 2) := by
  field_simp
  ring

end HartreeFockAndCorrelationEnergyOf
